import Mathlib

/-!
# Current and voltage under a planar silicide contact

A silicide contact of length d and width w lies on a thin semiconductor sheet. The state is steady and uniform along the width, the silicide is an equipotential, and the interface is ohmic. The current i0 enters the sheet at the front edge x = 0, and no sheet current passes the rear edge x = d.

The specific contact resistivity is r, the sheet resistance s, and the distance from the front edge x. LTs = √(r/s) is the transfer length, and us = d/LTs. At x, cur is the sheet current in the direction of increasing x, and Vs is the potential of the sheet minus that of the silicide. Rcs is the contact resistance, the front-edge voltage divided by i0. In the last theorem u is the ratio of contact length to transfer length, and u/sinh(2u) is the excess of the interface's share of the Joule heat over one half.
-/

open Real

namespace CurrentAndVoltageUnderAPlanar

/-- The hyperbolic-cosine voltage profile and the hyperbolic-sine current profile satisfy Ohm's law along the sheet: dV/dx = −s·cur/w. -/
theorem deriv_voltage_eq_neg_sheet_resistance_mul_current_div_width (r s d w x i0 LTs us cur : ℝ) (hr : 0 < r) (hs : 0 < s) (hd : 0 < d) (hw : 0 < w)
    (hx : 0 < x) (hi0 : 0 < i0) (eLTs : LTs = √(r / s)) (eus : us = d / LTs)
    (ecur : cur = i0 * sinh ((d - x) / LTs) / sinh us) :
    deriv (fun x ↦ s * √(r / s) * i0 / w * cosh ((d - x) / √(r / s)) / sinh (d / √(r / s))) x = (-s) * cur / w := by
  subst ecur eus eLTs
  have hder : HasDerivAt (fun x ↦ s * √(r / s) * i0 / w * cosh ((d - x) / √(r / s)) / sinh (d / √(r / s))) _ x :=
    ((((hasDerivAt_id' _).const_sub d).div_const (√(r / s))).cosh.const_mul (s * √(r / s) * i0 / w)).div_const (sinh (d / √(r / s)))
  rw [hder.deriv]
  field_simp

/-- The same two profiles satisfy charge conservation with an ohmic interface: the sheet current changes with x at the rate −w·Vs/r. -/
theorem deriv_current_eq_neg_width_mul_voltage_div_resistivity (r s d w x i0 LTs us Vs : ℝ) (hr : 0 < r) (hs : 0 < s) (hd : 0 < d) (hw : 0 < w)
    (hx : 0 < x) (hi0 : 0 < i0) (eLTs : LTs = √(r / s)) (eus : us = d / LTs)
    (eVs : Vs = s * LTs * i0 / w * cosh ((d - x) / LTs) / sinh us) :
    deriv (fun x ↦ i0 * sinh ((d - x) / √(r / s)) / sinh (d / √(r / s))) x = (-w) * Vs / r := by
  subst eVs eus eLTs
  have hder : HasDerivAt (fun x ↦ i0 * sinh ((d - x) / √(r / s)) / sinh (d / √(r / s))) _ x :=
    ((((hasDerivAt_id' _).const_sub d).div_const (√(r / s))).sinh.const_mul i0).div_const (sinh (d / √(r / s)))
  rw [hder.deriv]
  grind

/-- At the front edge x = 0, the sheet current profile takes the value i0. -/
theorem sheet_current_at_front_edge (r s d i0 : ℝ) (hr : 0 < r) (hs : 0 < s) (hd : 0 < d) (hi0 : 0 < i0) :
    i0 * sinh ((d - 0) / √(r / s)) / sinh (d / √(r / s)) = i0 := by
  field_simp
  ring

/-- At the rear edge x = d, the sheet current profile vanishes. -/
theorem sheet_current_at_rear_edge_eq_zero (r s d i0 : ℝ) (hr : 0 < r) (hs : 0 < s) (hd : 0 < d) (hi0 : 0 < i0) :
    i0 * sinh ((d - d) / √(r / s)) / sinh (d / √(r / s)) = 0 := by
  norm_num

/-- The voltage profile at the front edge, divided by i0, equals the contact resistance (s·LTs/w)·coth us. -/
theorem front_voltage_div_current_eq_contact_resistance (r s d w i0 LTs us Rcs : ℝ) (hr : 0 < r) (hs : 0 < s) (hd : 0 < d) (hw : 0 < w)
    (hi0 : 0 < i0) (eLTs : LTs = √(r / s)) (eus : us = d / LTs)
    (eRcs : Rcs = s * LTs / w * cosh us / sinh us) :
    s * √(r / s) * i0 / w * cosh ((d - 0) / √(r / s)) / sinh (d / √(r / s)) / i0 = Rcs := by
  subst eRcs eus eLTs
  field_simp
  ring

/-- For u > 0, the derivative of u/sinh(2u) with respect to u is (sinh(2u) − 2u·cosh(2u))/sinh²(2u). -/
theorem deriv_interface_heat_share_excess (u : ℝ) (hu : 0 < u) :
    deriv (fun u ↦ u / sinh (2 * u)) u = (sinh (2 * u) - 2 * u * cosh (2 * u)) / (sinh (2 * u)) ^ 2 := by
  have hder : HasDerivAt (fun u ↦ u / sinh (2 * u)) _ u :=
    (hasDerivAt_id' _).fun_div ((hasDerivAt_id' _).const_mul 2).sinh (by positivity)
  rw [hder.deriv]
  ring

end CurrentAndVoltageUnderAPlanar
